import Mathlib

/-!
# Even infiltration of cylindrical pores with carbon from methane: gas profile and time scales

Methane diffuses into straight cylindrical pores of a carbon-fibre disc and deposits carbon on their walls, at constant temperature and with a quasi-steady gas profile. The depth z runs from the mouth to the mid-plane at L, half the disc thickness. d is the initial pore diameter, D the diffusion coefficient at that diameter, ns the constant methane number density at the mouth, and Om the solid volume deposited per molecule consumed. The wall consumes k·(local density) molecules per area and time, so the mouth's diameter shrinks at the rate 2·Om·k·ns. For even deposition, the initial Thiele modulus Φ = √(4kL²/(dD)) must not exceed ph; tmins is the mouth's closing time at Φ = ph. In the Knudsen regime D = d·vb/3, with vb the mean molecular speed. kx is the rate constant giving modulus ph in a uniform pore narrowed to diameter x·d.
-/

open Real

namespace EvenInfiltrationOfCylindricalPoresWith

/-- The initial methane density profile ns·cosh(Φ(1 − z/L))/cosh Φ, with Φ = √(4kL²/(dD)), has zero derivative with respect to z at the mid-plane z = L. -/
theorem density_profile_has_zero_slope_at_midplane (L k d D ns : ℝ) (hL : 0 < L) (hk : 0 < k) (hd : 0 < d) (hD : 0 < D) (hns : 0 < ns) :
    deriv (fun z ↦ ns * cosh (√(4 * k * L ^ 2 / (d * D)) * (1 - z / L)) / cosh (√(4 * k * L ^ 2 / (d * D)))) L = 0 := by
  have hder : HasDerivAt (fun z ↦ ns * cosh (√(4 * k * L ^ 2 / (d * D)) * (1 - z / L)) / cosh (√(4 * k * L ^ 2 / (d * D)))) _ L :=
    (((((hasDerivAt_id' _).div_const L).const_sub 1).const_mul (√(4 * k * L ^ 2 / (d * D)))).cosh.const_mul ns).div_const (cosh (√(4 * k * L ^ 2 / (d * D))))
  rw [hder.deriv]
  simp only [Real.sinh_eq, Real.cosh_eq, Real.tanh_eq_sinh_div_cosh]
  field_simp
  ring

/-- The diffusion time L²/D divided by the minimum time tmins = 2L²/(Om·ns·D·ph²) equals ph²·Om·ns/2. -/
theorem ratio_of_diffusion_time_to_minimum_time (L D Om ns ph tmins : ℝ) (hL : 0 < L) (hD : 0 < D) (hOm : 0 < Om) (hns : 0 < ns)
    (hph : 0 < ph) (etmins : tmins = 2 * L ^ 2 / (Om * ns * D * ph ^ 2)) :
    L ^ 2 / D / tmins = ph ^ 2 * Om * ns / 2 := by
  subst etmins
  field_simp

/-- With the Knudsen diffusion coefficient D = d·vb/3, the minimum time 2L²/(Om·ns·D·ph²) equals 6L²/(Om·ns·vb·ph²·d). -/
theorem knudsen_minimum_time_inversely_proportional_to_diameter (L d vb Om ns ph : ℝ) (hL : 0 < L) (hd : 0 < d) (hvb : 0 < vb) (hOm : 0 < Om)
    (hns : 0 < ns) (hph : 0 < ph) :
    2 * L ^ 2 / (Om * ns * (d * vb / 3) * ph ^ 2) = 6 * L ^ 2 / (Om * ns * vb * ph ^ 2 * d) := by
  ring

/-- At the largest permitted rate constant k = ph²·d·D/(4L²), with D = d·vb/3, the reaction probability per wall collision 4k/vb equals ph²·d²/(3L²). -/
theorem knudsen_reaction_probability_at_largest_rate_constant (L d vb ph : ℝ) (hL : 0 < L) (hd : 0 < d) (hvb : 0 < vb) (hph : 0 < ph) :
    4 * (ph ^ 2 * d * (d * vb / 3) / (4 * L ^ 2)) / vb = ph ^ 2 * d ^ 2 / (3 * L ^ 2) := by
  field_simp

/-- Let kx be the rate constant at which a uniform pore of diameter x·d and diffusion coefficient x·D has Thiele modulus ph. The time (d − x·d)/(2·Om·kx·ns) for the mouth to narrow from d to x·d at this rate constant equals tmins·(1 − x)/x². -/
theorem mouth_narrowing_time_in_terms_of_minimum_time (L d D Om ns ph x kx tmins : ℝ) (hL : 0 < L) (hd : 0 < d) (hD : 0 < D) (hOm : 0 < Om)
    (hns : 0 < ns) (hph : 0 < ph) (hx : 0 < x)
    (ekx : kx = ph ^ 2 * (x * d) * (x * D) / (4 * L ^ 2))
    (etmins : tmins = 2 * L ^ 2 / (Om * ns * D * ph ^ 2)) :
    (d - x * d) / (2 * Om * kx * ns) = tmins * (1 - x) / x ^ 2 := by
  subst etmins ekx
  field_simp
  ring

end EvenInfiltrationOfCylindricalPoresWith
